import Mathlib

/-!
# Equilibrium of a single trap level in p-type silicon

Uniform p-type silicon contains iron, modelled as a single trap level of density M that exchanges electrons and holes with the bands. X and Y are the equilibrium electron and hole densities. Z and Y1 are the electron and hole densities when the Fermi level lies at the trap level, with Y1 = X·Y/Z. The equilibrium electron occupation of the level is f = X/(X + Z). Cn and Cp are the capture coefficients for electrons and holes. By neutrality, the density of trapped electrons is M·X/(X + Z) plus the excess hole density minus the excess electron density; at equilibrium these excesses are Y − Y and X − X.
-/

open Real

namespace EquilibriumOfASingleTrapLevel

/-- The equilibrium electron occupation of the trap level, defined through the electron densities as X/(X + Z), also equals Y1/(Y + Y1) in terms of the hole densities. -/
theorem equilibrium_occupation_from_hole_densities (X Y Z Y1 f : ℝ) (hX : 0 < X) (hY : 0 < Y) (hZ : 0 < Z) (eY1 : Y1 = X * Y / Z)
    (ef : f = X / (X + Z)) :
    f = Y1 / (Y + Y1) := by
  subst ef eY1
  field_simp
  ring

/-- At the equilibrium carrier densities and trap occupation, electron capture by the level and electron emission to the conduction band cancel. -/
theorem net_electron_capture_zero_at_equilibrium (X Y Z M Cn : ℝ) (hX : 0 < X) (hY : 0 < Y) (hZ : 0 < Z) (hM : 0 < M) (hCn : 0 < Cn) :
    Cn * (X * (M - (M * (X / (X + Z)) + (Y - Y) - (X - X))) - Z * (M * (X / (X + Z)) + (Y - Y) - (X - X))) = 0 := by
  field_simp
  ring

/-- At the equilibrium carrier densities and trap occupation, hole capture by the level and hole emission to the valence band cancel. -/
theorem net_hole_capture_zero_at_equilibrium (X Y Z M Cp : ℝ) (hX : 0 < X) (hY : 0 < Y) (hZ : 0 < Z) (hM : 0 < M) (hCp : 0 < Cp) :
    Cp * (Y * (M * (X / (X + Z)) + (Y - Y) - (X - X)) - X * Y / Z * (M - (M * (X / (X + Z)) + (Y - Y) - (X - X)))) = 0 := by
  field_simp
  ring

end EquilibriumOfASingleTrapLevel
